import Mathlib

/-!
# Scratch drive: shape of the bent plate and relative sizes of the terms in the step

A scratch drive is a thin elastic plate of length LL and thickness tt with a rigid front leg, the bushing, reaching hh below its underside. A voltage zips the rear part flat onto an insulated electrode, leaving a free length a. Slopes are small, the mid-plane is inextensible, the free part carries no distributed load, and the bushing exerts no moment. With x measured forward from the end of the zipped region, the mid-plane's lift above its zipped level is taken as w(x) = hh·(3(x/a)² − (x/a)³)/2.

Without backward slip, the step per voltage cycle is taken as 9hh²/(10a) + 3hh·tt/(4a) − hh²/(2LL). The first term is the foot's advance from rotation over the lever hh, minus the pull-back from bending. The second is the advance over the additional lever tt/2. The subtracted hh²/(2LL) is the leading-order excess over LL of the resting span from rear edge to foot.
-/

open Real

namespace ScratchDriveShapeOfTheBent

/-- The lift w vanishes at x = 0, where the free part joins the zipped part. -/
theorem lift_zero_at_end_of_zipped_region (a hh : ℝ) (ha : 0 < a) (hhh : 0 < hh) :
    hh * (3 * (0 / a) ^ 2 - (0 / a) ^ 3) / 2 = 0 := by
  ring

/-- The slope dw/dx vanishes at x = 0, where the free part joins the zipped part. -/
theorem slope_zero_at_end_of_zipped_region (a hh : ℝ) (ha : 0 < a) (hhh : 0 < hh) :
    deriv (fun x ↦ hh * (3 * (x / a) ^ 2 - (x / a) ^ 3) / 2) 0 = 0 := by
  have hder : HasDerivAt (fun x ↦ hh * (3 * (x / a) ^ 2 - (x / a) ^ 3) / 2) _ 0 :=
    ((((((hasDerivAt_id' _).div_const a).fun_pow 2).const_mul 3).fun_sub (((hasDerivAt_id' _).div_const a).fun_pow 3)).const_mul hh).div_const 2
  rw [hder.deriv]
  ring

/-- At the front end x = a, the lift w equals the bushing height hh. -/
theorem lift_at_front_end_eq_bushing_height (a hh : ℝ) (ha : 0 < a) (hhh : 0 < hh) :
    hh * (3 * (a / a) ^ 2 - (a / a) ^ 3) / 2 = hh := by
  field_simp
  ring

/-- At the front end x = a, the slope dw/dx equals 3hh/(2a). -/
theorem slope_at_front_end (a hh : ℝ) (ha : 0 < a) (hhh : 0 < hh) :
    deriv (fun x ↦ hh * (3 * (x / a) ^ 2 - (x / a) ^ 3) / 2) a = 3 * hh / (2 * a) := by
  have hder : HasDerivAt (fun x ↦ hh * (3 * (x / a) ^ 2 - (x / a) ^ 3) / 2) _ a :=
    ((((((hasDerivAt_id' _).div_const a).fun_pow 2).const_mul 3).fun_sub (((hasDerivAt_id' _).div_const a).fun_pow 3)).const_mul hh).div_const 2
  rw [hder.deriv]
  field_simp
  ring

/-- The thickness term 3hh·tt/(4a) of the step, divided by the first term 9hh²/(10a), equals 5tt/(6hh). -/
theorem ratio_of_thickness_term_to_first_step_term (a hh tt : ℝ) (ha : 0 < a) (hhh : 0 < hh) (htt : 0 < tt) :
    3 * hh * tt / (4 * a) / (9 * hh ^ 2 / (10 * a)) = 5 * tt / (6 * hh) := by
  field_simp
  ring

/-- The resting-span term hh²/(2LL), which is subtracted in the step, is 5a/(9LL) times the first term 9hh²/(10a). -/
theorem ratio_of_resting_span_term_to_first_step_term (a hh LL : ℝ) (ha : 0 < a) (hhh : 0 < hh) (hLL : 0 < LL) :
    hh ^ 2 / (2 * LL) / (9 * hh ^ 2 / (10 * a)) = 5 * a / (9 * LL) := by
  field_simp
  ring

end ScratchDriveShapeOfTheBent
